import Mathlib

/-!
# Freezing of a layer with heat conduction and interface kinetics

A melt layer of thickness dq freezes from a wall held Dq = Tm − Tw below the melting temperature Tm. The front is planar, heat capacities are neglected, and no heat crosses the free surface. Kq is the solid's thermal conductivity, Lq the latent heat per unit volume, sq the solid thickness, and tq the time since freezing began at zero thickness. The front, at temperature Ti, advances at V = mq(Tm − Ti), with kinetic coefficient mq. The latent heat is conducted to the wall: Lq·V = Kq(Ti − Tw)/sq. Together these give V = Dq/(1/mq + Lq·sq/Kq), and integration gives the freezing law Lq·sq²/(2Kq) + sq/mq = Dq·tq. The kinetic length is lq = Kq/(mq·Lq), the time scale τ = Kq/(mq²·Lq·Dq). The scaled thickness is xq = sq/lq, the scaled time th = tq/τ. All variables are positive.
-/

open Real

namespace FreezingOfALayerWithHeat

/-- The front velocity Dq/(1/mq + Lq·sq/Kq) equals mq·Dq·lq/(sq + lq), where lq = Kq/(mq·Lq) is the kinetic length. -/
theorem front_velocity_in_terms_of_kinetic_length (sq Kq Lq mq Dq : ℝ) (hsq : 0 < sq) (hKq : 0 < Kq) (hLq : 0 < Lq) (hmq : 0 < mq)
    (hDq : 0 < Dq) :
    Dq / (1 / mq + Lq * sq / Kq) = mq * Dq * (Kq / (mq * Lq)) / (sq + Kq / (mq * Lq)) := by
  field_simp
  ring

/-- The undercooling of the front, its velocity divided by mq, equals the fraction lq/(sq + lq) of the total temperature drop Dq, where lq = Kq/(mq·Lq). -/
theorem front_undercooling_in_terms_of_kinetic_length (sq Kq Lq mq Dq : ℝ) (hsq : 0 < sq) (hKq : 0 < Kq) (hLq : 0 < Lq) (hmq : 0 < mq)
    (hDq : 0 < Dq) :
    Dq / (1 / mq + Lq * sq / Kq) / mq = Dq * (Kq / (mq * Lq)) / (sq + Kq / (mq * Lq)) := by
  field_simp
  ring

/-- At positive times tq, the thickness s = √(lq² + 2·Kq·Dq·tq/Lq) − lq, with lq = Kq/(mq·Lq), has a time derivative equal to the front velocity Dq/(1/mq + Lq·s/Kq). The denominator of this velocity is assumed to be nonzero. -/
theorem square_root_thickness_satisfies_front_velocity_equation (tq Kq Lq mq Dq : ℝ) (htq : 0 < tq) (hKq : 0 < Kq) (hLq : 0 < Lq) (hmq : 0 < mq)
    (hDq : 0 < Dq)
    (hne : 1 / mq + Lq * (√((Kq / (mq * Lq)) ^ 2 + 2 * Kq * Dq * tq / Lq) - Kq / (mq * Lq)) / Kq ≠ 0) :
    deriv (fun tq ↦ √((Kq / (mq * Lq)) ^ 2 + 2 * Kq * Dq * tq / Lq) - Kq / (mq * Lq)) tq = Dq / (1 / mq + Lq * (√((Kq / (mq * Lq)) ^ 2 + 2 * Kq * Dq * tq / Lq) - Kq / (mq * Lq)) / Kq) := by
  have hder : HasDerivAt (fun tq ↦ √((Kq / (mq * Lq)) ^ 2 + 2 * Kq * Dq * tq / Lq) - Kq / (mq * Lq)) _ tq :=
    (((((hasDerivAt_id' _).const_mul (2 * Kq * Dq)).div_const Lq).const_add ((Kq / (mq * Lq)) ^ 2)).sqrt (by positivity)).sub_const (Kq / (mq * Lq))
  rw [hder.deriv]
  field_simp
  ring

/-- The left side of the freezing law, evaluated at the thickness xq·lq and divided by Dq·τ, equals xq²/2 + xq. -/
theorem freezing_law_left_side_in_scaled_thickness (xq Kq Lq mq Dq : ℝ) (hxq : 0 < xq) (hKq : 0 < Kq) (hLq : 0 < Lq) (hmq : 0 < mq)
    (hDq : 0 < Dq) :
    (Lq * (xq * Kq / (mq * Lq)) ^ 2 / (2 * Kq) + xq * Kq / (mq * Lq) / mq) / (Dq * Kq / (mq ^ 2 * Lq * Dq)) = xq ^ 2 / 2 + xq := by
  field_simp

/-- For positive scaled time th, the derivative of the scaled thickness √(1 + 2·th) − 1 with respect to th is 1/√(1 + 2·th). -/
theorem derivative_of_scaled_thickness_in_scaled_time (th : ℝ) (hth : 0 < th) :
    deriv (fun th ↦ √(1 + 2 * th) - 1) th = 1 / √(1 + 2 * th) := by
  have hder : HasDerivAt (fun th ↦ √(1 + 2 * th) - 1) _ th :=
    ((((hasDerivAt_id' _).const_mul 2).const_add 1).sqrt (by positivity)).sub_const 1
  rw [hder.deriv]
  ring

/-- The remaining melt thickness dq − sq, multiplied by the derivative with respect to sq of the front's temperature above the wall, Ti − Tw = Dq·sq/(sq + lq), equals Dq·lq·(dq − sq)/(sq + lq)². -/
theorem melt_thickness_times_front_temperature_derivative (sq Dq lq dq : ℝ) (hsq : 0 < sq) (hDq : 0 < Dq) (hlq : 0 < lq) (hdq : 0 < dq) :
    (dq - sq) * deriv (fun sq ↦ Dq * sq / (sq + lq)) sq = Dq * lq * (dq - sq) / (sq + lq) ^ 2 := by
  have hder : HasDerivAt (fun sq ↦ Dq * sq / (sq + lq)) _ sq :=
    ((hasDerivAt_id' _).const_mul Dq).fun_div ((hasDerivAt_id' _).add_const lq) (by positivity)
  rw [hder.deriv]
  ring

end FreezingOfALayerWithHeat
